import Mathlib

/-!
# Random walk on an fcc crystal and its (001) planes

An atom jumps between the sites of an infinite fcc lattice. It leaves its site at the total rate G, whatever it did before, and each jump leads to one of the 12 nearest neighbours with equal probability. The cubic lattice parameter is b, so adjacent (001) planes are b/2 apart. One third of the jumps lead to the plane above and one third to the plane below, which gives the rate G/3 for each direction. For a Fourier component of the probability with its wave vector along [001], y is the phase step between adjacent planes, that is, the wave number times b/2. The average of the jump phase factors is then (1 + 2 cos y)/3.
-/

open Real

namespace RandomWalkOnAnFccCrystal

/-- For a wave vector along [001], the decay rate G(1 − (1 + 2 cos y)/3) of a Fourier component on the fcc lattice equals the decay rate 2(G/3)(1 − cos y) on a chain of planes with the jump rate G/3 in each direction. -/
theorem fcc_decay_rate_eq_plane_chain_decay_rate (G y : ℝ) (hG : 0 < G) (hy : 0 < y) :
    G * (1 - (1 + 2 * cos y) / 3) = 2 * (G / 3) * (1 - cos y) := by
  ring

/-- The diffusivity from the chain of planes, the rate G/3 for one direction times the squared plane spacing (b/2)², equals the diffusivity from the jumps in three dimensions, the total rate G times the squared jump length b²/2, divided by 6. -/
theorem plane_chain_diffusivity_eq_fcc_diffusivity (G b : ℝ) (hG : 0 < G) (hb : 0 < b) :
    G / 3 * (b / 2) ^ 2 = G * (b ^ 2 / 2) / 6 := by
  ring

end RandomWalkOnAnFccCrystal
